import Mathlib

/-!
# Pair density and exchange hole of two fermions in a harmonic trap

Two spin-polarised fermions occupy the two lowest levels of a one-dimensional harmonic trap, forming a single Slater determinant. The real numbers x and y are positions in units of the oscillator length √(ħ/mω), with m the particle mass and ω the trap's angular frequency. The following forms are taken as given. The wave function is

Ψ(x,y) = (y − x) exp[−(x² + y²)/2]/√π,

and the one-body density matrix is

γ(x,y) = (1 + 2xy) exp[−(x² + y²)/2]/√π.

The density is ρ(x) = γ(x,x); rho0 denotes this density at position x. For a determinant, the pair density P obeys 2P(x,y) = ρ(x)ρ(y) − γ(x,y)². The exchange hole at y around a particle at x is

h_X(x,y) = −γ(x,y)²/ρ(x) = −(1 + 2xy)² exp(−y²)/[√π (1 + 2x²)].
-/

open Real

namespace PairDensityAndExchangeHoleOf

/-- The polynomial factor (1 + 2x²)(1 + 2y²) − (1 + 2xy)² of ρ(x)ρ(y) − γ(x,y)² equals 2(x − y)², the polynomial factor of 2|Ψ(x,y)|². The common factor exp[−(x² + y²)]/π is left out on both sides. -/
theorem pair_density_polynomial_identity (x y : ℝ) :
    (1 + 2 * x ^ 2) * (1 + 2 * y ^ 2) - (1 + 2 * x * y) ^ 2 = 2 * (x - y) ^ 2 := by
  ring

/-- For this two-fermion state, the exchange hole at the particle's own position equals minus the density there: h_X(x,x) = −ρ(x). -/
theorem exchange_hole_at_coincidence_eq_neg_density (x rho0 : ℝ) (hne : √π * (1 + 2 * x ^ 2) ≠ 0)
    (erho0 : rho0 = (1 + 2 * x * x) * exp ((-(x ^ 2 + x ^ 2)) / 2) / √π) :
    (-(1 + 2 * x * x) ^ 2) * exp (-x ^ 2) / (√π * (1 + 2 * x ^ 2)) = -rho0 := by
  subst erho0
  field_simp
  ring

end PairDensityAndExchangeHoleOf
